import Mathlib

/-!
# Power window for laser reflow of a solder bump

A laser steadily heats a SnPb solder bump. The absorbed power flows without side losses from the top through bump and pad to a heat sink. The constant thermal resistances are x (pad to sink) and y (wholly molten bump). The sink temperature is w0, the melting temperature wm, and the top's temperature limit wx. Melting down to the pad sets the power window's lower edge, (wm − w0)/x; the limit sets its upper edge, (wx − w0)/(x + y). The signed width is upper minus lower edge. The factor k is true over stated absorbed power.

In the theorem containing u, two symbols differ: y is the total resistance from top to sink, and wm is the melting temperature minus w0. There u is the power at which the melt reaches the pad.
-/

open Real

namespace PowerWindowForLaserReflowOf

/-- The signed width of the power window equals (x(wx − wm) − y(wm − w0))/(x(x + y)). -/
theorem window_width_over_common_denominator (x y wm wx w0 : ℝ) (hx : 0 < x) (hy : 0 < y) (hwm : 0 < wm) (hwx : 0 < wx) (hw0 : 0 < w0) :
    (wx - w0) / (x + y) - (wm - w0) / x = (x * (wx - wm) - y * (wm - w0)) / (x * (x + y)) := by
  field_simp
  ring

/-- With y the total resistance and wm the melting temperature minus w0, the critical ratio (wx − (w0 + wm))/wm minus the ratio y·u/wm − 1 of bump resistance to pad-to-sink resistance equals (wx − w0 − y·u)/wm. The numerator is the temperature limit minus the top temperature at the threshold power u. -/
theorem resistance_ratio_margin_eq_scaled_top_temperature_margin (y u wm wx w0 : ℝ) (hy : 0 < y) (hu : 0 < u) (hwm : 0 < wm) (hwx : 0 < wx) (hw0 : 0 < w0) :
    (wx - (w0 + wm)) / wm - (y * u / wm - 1) = (wx - w0 - y * u) / wm := by
  field_simp
  ring

/-- The signed width of the power window equals y/(x(x + y)) times the difference between the sink temperature w0 and the critical sink temperature wm − (wx − wm)/(y/x). -/
theorem window_width_via_critical_sink_temperature (x y wm wx w0 : ℝ) (hx : 0 < x) (hy : 0 < y) (hwm : 0 < wm) (hwx : 0 < wx) (hw0 : 0 < w0) :
    (wx - w0) / (x + y) - (wm - w0) / x = y * (w0 - (wm - (wx - wm) / (y / x))) / (x * (x + y)) := by
  field_simp
  ring

/-- At fixed resistances, melting temperature and temperature limit, the derivative of the signed window width with respect to the sink temperature w0 is y/(x(x + y)). -/
theorem deriv_window_width_wrt_sink_temperature (x y wm wx w0 : ℝ) (hx : 0 < x) (hy : 0 < y) (hwm : 0 < wm) (hwx : 0 < wx) (hw0 : 0 < w0) :
    deriv (fun w0 ↦ (wx - w0) / (x + y) - (wm - w0) / x) w0 = y / (x * (x + y)) := by
  have hder : HasDerivAt (fun w0 ↦ (wx - w0) / (x + y) - (wm - w0) / x) _ w0 :=
    (((hasDerivAt_id' _).const_sub wx).div_const (x + y)).fun_sub (((hasDerivAt_id' _).const_sub wm).div_const x)
  rw [hder.deriv]
  field_simp
  ring

/-- Dividing both thermal resistances by the power scale factor k multiplies the upper edge of the power window by k. -/
theorem upper_edge_scales_with_power_factor (x y k wx w0 : ℝ) (hx : 0 < x) (hy : 0 < y) (hk : 0 < k) (hwx : 0 < wx) (hw0 : 0 < w0) :
    (wx - w0) / (x / k + y / k) = k * (wx - w0) / (x + y) := by
  field_simp

end PowerWindowForLaserReflowOf
